import Mathlib

/-!
# Fock's mapping and the momentum distribution of a hydrogenic shell

A nonrelativistic, spinless electron is bound to a point nucleus of charge number Zs, in units ħ = μ = e²/(4πε₀) = 1 (μ: reduced mass). Its energy is −b²/2, with b = Zs/n in shell n. Fock's projection sends a momentum 𝐩 to the four-vector u = (w𝐩, bw − 1), with w = 2b/(p² + b²). Shell n corresponds to four-dimensional spherical harmonics of degree k = n − 1. With equal populations and no coherences, their addition theorem gives the momentum density bw⁴/(2π²), taken as given here. The classical comparison is the microcanonical ensemble of the same energy.

In the theorems, p and q are magnitudes of two momenta, t is the cosine of the angle between them, and x = p/b. The variable en is the binding energy (minus the energy), so Zs/(p²/2 + en) is the radius at which a classical electron has momentum p.
-/

open Real

namespace FockSMappingAndTheMomentum

/-- The four-vector u = (w𝐩, bw − 1) has unit length: w²p² + (bw − 1)² = 1. -/
theorem fock_projection_lies_on_unit_sphere (p b : ℝ) (hp : 0 < p) (hb : 0 < b) :
    (2 * b / (p ^ 2 + b ^ 2)) ^ 2 * p ^ 2 + (b * 2 * b / (p ^ 2 + b ^ 2) - 1) ^ 2 = 1 := by
  field_simp
  ring

/-- The derivative of the polar angle χ = 2 arctan(p/b) on the sphere with respect to p is the scale factor w = 2b/(p² + b²). -/
theorem polar_angle_derivative_eq_scale_factor (p b : ℝ) (hp : 0 < p) (hb : 0 < b) :
    deriv (fun p ↦ 2 * arctan (p / b)) p = 2 * b / (p ^ 2 + b ^ 2) := by
  have hder : HasDerivAt (fun p ↦ 2 * arctan (p / b)) _ p :=
    ((hasDerivAt_id' _).div_const b).arctan.const_mul 2
  rw [hder.deriv]
  field_simp
  ring

/-- For two momenta of magnitudes p and q at an angle with cosine t > 0, the squared distance 2 − 2u·u′ between their projections equals their squared distance p² + q² − 2pqt times the product of their two scale factors. -/
theorem squared_chord_eq_scaled_squared_momentum_distance (p q b t : ℝ) (hp : 0 < p) (hq : 0 < q) (hb : 0 < b) (ht : 0 < t) :
    2 - 2 * (2 * b / (p ^ 2 + b ^ 2) * (2 * b / (q ^ 2 + b ^ 2)) * p * q * t + (2 * b ^ 2 / (p ^ 2 + b ^ 2) - 1) * (2 * b ^ 2 / (q ^ 2 + b ^ 2) - 1)) = 2 * b / (p ^ 2 + b ^ 2) * (2 * b / (q ^ 2 + b ^ 2)) * (p ^ 2 + q ^ 2 - 2 * p * q * t) := by
  field_simp
  ring

/-- The difference of (k + 1)(k + 2)(k + 3)/6 and (k − 1)k(k + 1)/6, the expressions counting monomials of degrees k and k − 2 in four variables, is (k + 1)², the degeneracy n² of the shell. -/
theorem monomial_count_difference_eq_shell_degeneracy (k : ℝ) :
    ((k + 1) * (k + 2) * (k + 3) - (k - 1) * k * (k + 1)) / 6 = (k + 1) ^ 2 := by
  ring

/-- The momentum density bw⁴/(2π²) of the mixed shell equals 8b⁵/[π²(p² + b²)⁴]. -/
theorem shell_momentum_density_closed_form (p b : ℝ) (hp : 0 < p) (hb : 0 < b) :
    b * (2 * b / (p ^ 2 + b ^ 2)) ^ 4 / (2 * π ^ 2) = 8 * b ^ 5 / (π ^ 2 * (p ^ 2 + b ^ 2) ^ 4) := by
  field_simp
  ring

/-- The shell's momentum density multiplied by 4πp² and by b = dp/dx, at p = bx, equals 32x²/[π(1 + x²)⁴]. This distribution of x does not contain b. -/
theorem scaled_momentum_distribution_independent_of_shell (b x : ℝ) (hb : 0 < b) (hx : 0 < x) :
    b * 4 * π * (b * x) ^ 2 * 8 * b ^ 5 / (π ^ 2 * ((b * x) ^ 2 + b ^ 2) ^ 4) = 32 * x ^ 2 / (π * (1 + x ^ 2) ^ 4) := by
  field_simp
  ring

/-- At fixed p, minus the derivative with respect to en of the volume of the ball of radius Zs/(p²/2 + en), taken at en = b²/2, equals 64πZs³/(p² + b²)⁴, the unnormalized microcanonical weight of the momentum. -/
theorem microcanonical_weight_from_volume_derivative (p b Zs : ℝ) (hp : 0 < p) (hb : 0 < b) (hZs : 0 < Zs) :
    -deriv (fun en ↦ 4 * π / 3 * (Zs / (p ^ 2 / 2 + en)) ^ 3) (b ^ 2 / 2) = 64 * π * Zs ^ 3 / (p ^ 2 + b ^ 2) ^ 4 := by
  have hder : HasDerivAt (fun en ↦ 4 * π / 3 * (Zs / (p ^ 2 / 2 + en)) ^ 3) _ (b ^ 2 / 2) :=
    (((hasDerivAt_const _ Zs).fun_div ((hasDerivAt_id' _).const_add (p ^ 2 / 2)) (by positivity)).fun_pow 3).const_mul (4 * π / 3)
  rw [hder.deriv]
  grind

/-- The microcanonical weight 64πZs³/(p² + b²)⁴ divided by 8π³Zs³/b⁵, the value of its momentum integral taken as given, equals the quantum shell density 8b⁵/[π²(p² + b²)⁴]. -/
theorem normalized_microcanonical_weight_eq_shell_density (p b Zs : ℝ) (hp : 0 < p) (hb : 0 < b) (hZs : 0 < Zs) :
    64 * π * Zs ^ 3 / (p ^ 2 + b ^ 2) ^ 4 / (8 * π ^ 3 * Zs ^ 3 / b ^ 5) = 8 * b ^ 5 / (π ^ 2 * (p ^ 2 + b ^ 2) ^ 4) := by
  field_simp
  ring

end FockSMappingAndTheMomentum
